import Mathlib

/-!
# United-atom level shifts of a one-electron diatomic molecule at small internuclear distance

One nonrelativistic electron moves around two fixed point nuclei of positive charges ZA and ZB, a distance R apart on the z axis. Units are bohr and hartree; energies exclude nuclear repulsion. For small R the molecule is a perturbed united atom of charge Z = ZA + ZB, placed at the centre of nuclear charge. Its orbitals have principal, angular momentum and magnetic quantum numbers n, l and m, treated here as reals. For l ≥ 1 the leading level shift is −Q⟨r⁻³⟩⟨P₂⟩, where Q is the second moment of the nuclear charge, r and θ are the electron's spherical coordinates, and P₂ = (3cos²θ − 1)/2. For H₂⁺ the 2pσu trial function is ξη·exp(−Rξ/2), with ξ and η the sum and difference of the electron–nucleus distances divided by R. Values of integrals are taken as given.
-/

open Real

namespace UnitedAtomLevelShiftsOfA

/-- With the charge ZA at z = −ZB·R/(ZA + ZB) and the charge ZB at z = ZA·R/(ZA + ZB), the first moment of the nuclear charge is zero. -/
theorem first_moment_vanishes_at_centre_of_charge (ZA ZB R : ℝ) (hZA : 0 < ZA) (hZB : 0 < ZB) (hR : 0 < R) :
    ZA * ((-ZB) * R / (ZA + ZB)) + ZB * (ZA * R / (ZA + ZB)) = 0 := by
  ring

/-- The second moment of the nuclear charge about its centre is Q = ZA·ZB·R²/(ZA + ZB). -/
theorem second_moment_about_centre_of_charge (ZA ZB R : ℝ) (hZA : 0 < ZA) (hZB : 0 < ZB) (hR : 0 < R) :
    ZA * (ZB * R / (ZA + ZB)) ^ 2 + ZB * (ZA * R / (ZA + ZB)) ^ 2 = ZA * ZB * R ^ 2 / (ZA + ZB) := by
  field_simp
  ring

/-- For l > 0 and nonzero denominators, inserting ⟨cos²θ⟩ = ((l + 1)² − m²)/(4(l + 1)² − 1) + (l² − m²)/(4l² − 1) into ⟨P₂⟩ = (3⟨cos²θ⟩ − 1)/2 gives (l(l + 1) − 3m²)/((2l − 1)(2l + 3)). -/
theorem p2_average_closed_form (l m : ℝ) (hl : 0 < l) (hne : 4 * (l + 1) ^ 2 - 1 ≠ 0) (hne1 : 4 * l ^ 2 - 1 ≠ 0)
    (hne2 : (2 * l - 1) * (2 * l + 3) ≠ 0) :
    (3 * (((l + 1) ^ 2 - m ^ 2) / (4 * (l + 1) ^ 2 - 1) + (l ^ 2 - m ^ 2) / (4 * l ^ 2 - 1)) - 1) / 2 = (l * (l + 1) - 3 * m ^ 2) / ((2 * l - 1) * (2 * l + 3)) := by
  grind

/-- For l > 0, with λ₁ = l(l + 1) and λ₂ = (l + 2)(l + 3), the combination 2(λ₁ + λ₂) − (λ₂ − λ₁)² equals −12(l + 1)(l + 2). This is the coefficient of the r⁻³ integral in the relation between the r⁻² and r⁻³ radial integrals of two orbitals of one shell with angular momenta l and l + 2. -/
theorem radial_coefficient_for_l_and_l_plus_two (l : ℝ) (hl : 0 < l) :
    2 * (l * (l + 1) + (l + 2) * (l + 3)) - ((l + 2) * (l + 3) - l * (l + 1)) ^ 2 = (-12) * (l + 1) * (l + 2) := by
  ring

/-- For l > 0 and nonzero denominators, take Q/R² = ZA·ZB/Z, ⟨r⁻³⟩ = Z³/(n³·l(l + ½)(l + 1)) and ⟨P₂⟩ = (l(l + 1) − 3m²)/((2l − 1)(2l + 3)). The coefficient of R² in −Q⟨r⁻³⟩⟨P₂⟩ then equals ZA·ZB·Z²/n³ times −2(l(l + 1) − 3m²)/(l(l + 1)(2l − 1)(2l + 1)(2l + 3)). -/
theorem quadrupole_shift_coefficient_closed_form (ZA ZB Z l m n : ℝ) (hZA : 0 < ZA) (hZB : 0 < ZB) (hZ : 0 < Z) (hl : 0 < l) (hn : 0 < n)
    (hne : (2 * l - 1) * (2 * l + 3) ≠ 0)
    (hne1 : l * (l + 1) * (2 * l - 1) * (2 * l + 1) * (2 * l + 3) ≠ 0) :
    (-(ZA * ZB / Z)) * Z ^ 3 / (n ^ 3 * l * (l + 1 / 2) * (l + 1)) * (l * (l + 1) - 3 * m ^ 2) / ((2 * l - 1) * (2 * l + 3)) = ZA * ZB * Z ^ 2 / n ^ 3 * (-2) * (l * (l + 1) - 3 * m ^ 2) / (l * (l + 1) * (2 * l - 1) * (2 * l + 1) * (2 * l + 3)) := by
  field_simp

/-- For R > 0, the 2pσu trial energy (2T/R² − 4U/R)/N of H₂⁺ equals −½ − R²(8 + 8R − R²)/(2(60 + 60R + 27R² + 7R³ + R⁴)). Here T, U and N are the given kinetic, nuclear-attraction and normalisation integrals, with their common factor exp(−R) cancelled. -/
theorem h2_plus_2p_sigma_u_trial_energy_closed_form (R : ℝ) (hR : 0 < R) :
    (2 / R ^ 2 * (12 + 12 * R + 5 * R ^ 2 + R ^ 3) / (3 * R ^ 3) - 4 / R * 2 * (6 + 6 * R + 3 * R ^ 2 + R ^ 3) / (3 * R ^ 4)) / (4 * (60 + 60 * R + 27 * R ^ 2 + 7 * R ^ 3 + R ^ 4) / (15 * R ^ 5)) = (-1) / 2 - R ^ 2 * (8 + 8 * R - R ^ 2) / (2 * (60 + 60 * R + 27 * R ^ 2 + 7 * R ^ 3 + R ^ 4)) := by
  field_simp
  ring

end UnitedAtomLevelShiftsOfA
